import Mathlib

/-!
# Neutral fraction of an ion beam in a charge-exchange cell

A fast beam of singly charged ions and neutrals crosses a gas at constant energy. The constant cross-sections per gas molecule are a (ion to neutral) and b (neutral to ion); x is the gas column crossed, in molecules per area. Without losses, the neutral fraction F obeys the balance equation dF/dx = a(1 − F) − bF = a − (a + b)F. Gs denotes F at column x for an entering neutral fraction f, and Fs denotes F for a pure entering ion beam.

With scattering losses, k0 and k1 are the loss cross-sections of neutrals and ions, and u and w are the numbers of transmitted neutrals and ions per entering ion, so F = u/(u + w). The premises are then du/dx = aw − (b + k0)u and dw/dx = bu − (a + k1)w.
-/

open Real

namespace NeutralFractionOfAnIonBeam

/-- For positive cross-sections, column and entering neutral fraction f, the neutral fraction Gs = a/(a + b) + (f − a/(a + b))·exp(−(a + b)x) has derivative a − (a + b)·Gs with respect to the column x. -/
theorem mixed_beam_fraction_satisfies_balance_equation (a b x f Gs : ℝ) (ha : 0 < a) (hb : 0 < b) (hx : 0 < x) (hf : 0 < f)
    (eGs : Gs = a / (a + b) + (f - a / (a + b)) * exp ((-(a + b)) * x)) :
    deriv (fun x ↦ a / (a + b) + (f - a / (a + b)) * exp ((-(a + b)) * x)) x = a - (a + b) * Gs := by
  subst eGs
  have hder : HasDerivAt (fun x ↦ a / (a + b) + (f - a / (a + b)) * exp ((-(a + b)) * x)) _ x :=
    (((hasDerivAt_id' _).const_mul (-(a + b))).exp.const_mul (f - a / (a + b))).const_add (a / (a + b))
  rw [hder.deriv]
  field_simp
  ring

/-- For positive cross-sections and column, the neutral fraction Fs = a/(a + b)·(1 − exp(−(a + b)x)) of an initially pure ion beam has derivative a(1 − Fs) − b·Fs with respect to the column x: the gain by neutralisation minus the loss by reionisation. -/
theorem pure_ion_beam_fraction_satisfies_balance_equation (a b x Fs : ℝ) (ha : 0 < a) (hb : 0 < b) (hx : 0 < x)
    (eFs : Fs = a / (a + b) * (1 - exp ((-(a + b)) * x))) :
    deriv (fun x ↦ a / (a + b) * (1 - exp ((-(a + b)) * x))) x = a * (1 - Fs) - b * Fs := by
  subst eFs
  have hder : HasDerivAt (fun x ↦ a / (a + b) * (1 - exp ((-(a + b)) * x))) _ x :=
    (((hasDerivAt_id' _).const_mul (-(a + b))).exp.const_sub 1).const_mul (a / (a + b))
  rw [hder.deriv]
  field_simp
  ring

/-- For positive cross-sections and particle numbers, the quotient-rule expression (w·du/dx − u·dw/dx)/(u + w)², with the rates including scattering losses inserted, equals a(1 − F) − bF + (k1 − k0)F(1 − F), where F = u/(u + w) and 1 − F = w/(u + w). -/
theorem quotient_rule_expression_with_scattering_losses (a b u w k0 k1 : ℝ) (ha : 0 < a) (hb : 0 < b) (hu : 0 < u) (hw : 0 < w) (hk0 : 0 < k0)
    (hk1 : 0 < k1) :
    ((a * w - (b + k0) * u) * w - u * (b * u - (a + k1) * w)) / (u + w) ^ 2 = a * w / (u + w) - b * u / (u + w) + (k1 - k0) * u * w / (u + w) ^ 2 := by
  field_simp
  ring

end NeutralFractionOfAnIonBeam
